import Mathlib

/-!
# Heat current through a truncated oscillator between two phonon baths

A localised vibration with equally spaced levels m = 0, 1, … of spacing ħω exchanges single quanta with a left and a right phonon bath. The coupling is weak and the baths act independently. With coupling rates gL, gR and mean bath occupations nL, nR at the vibration's frequency, each bath drives m → m+1 at rate (m+1)·g·n and m+1 → m at rate (m+1)·g·(1+n). Summed over the baths, u = gL·nL + gR·nR is the upward rate from the lowest level, and G = gL + gR. The real parameter chi weights each history by exp(chi·q), where q is the net number of quanta received from the left bath. The steady heat current from left to right is ħω·gL·gR·(nL − nR)/K, where K depends on the number of levels. For two levels, K is K2p with the hot bath (occupation nh) on the left and the cold bath (nc) on the right, and K2m with the baths exchanged.
-/

open Real

namespace HeatCurrentThroughATruncatedOscillator

/-- The product of the weighted upward and downward rates between the two lowest levels has, at chi = 0, the derivative gL·gR·(nL − nR) with respect to chi. -/
theorem deriv_weighted_rate_product_at_zero (gL gR nL nR : ℝ) (hgL : 0 < gL) (hgR : 0 < gR) (hnL : 0 < nL) (hnR : 0 < nR) :
    deriv (fun chi ↦ (gL * nL * exp chi + gR * nR) * (gL * (1 + nL) * exp (-chi) + gR * (1 + nR))) 0 = gL * gR * (nL - nR) := by
  have hder : HasDerivAt (fun chi ↦ (gL * nL * exp chi + gR * nR) * (gL * (1 + nL) * exp (-chi) + gR * (1 + nR))) _ 0 :=
    (((hasDerivAt_id' _).exp.const_mul (gL * nL)).add_const (gR * nR)).fun_mul (((hasDerivAt_id' _).fun_neg.exp.const_mul (gL * (1 + nL))).add_const (gR * (1 + nR)))
  rw [hder.deriv]
  simp
  ring

/-- The three-level current denominator K = (d² + u·d + u²)/(d + 2u), with d = u + G, equals u + 2G/3 + G²/(3(3u + G)). -/
theorem three_level_current_denominator_eq (u G : ℝ) (hu : 0 < u) (hG : 0 < G) :
    ((u + G) ^ 2 + u * (u + G) + u ^ 2) / (u + G + 2 * u) = u + 2 * G / 3 + G ^ 2 / (3 * (3 * u + G)) := by
  field_simp
  ring

/-- For the two-level current denominators of the two bias directions, gL·K2m − gR·K2p equals (gL² − gR²)(1 + 2nc). -/
theorem two_level_denominators_weighted_difference (gL gR nh nc K2m K2p : ℝ) (hgL : 0 < gL) (hgR : 0 < gR) (hnh : 0 < nh) (hnc : 0 < nc)
    (eK2m : K2m = gL * (1 + 2 * nc) + gR * (1 + 2 * nh))
    (eK2p : K2p = gL * (1 + 2 * nh) + gR * (1 + 2 * nc)) :
    gL * K2m - gR * K2p = (gL ^ 2 - gR ^ 2) * (1 + 2 * nc) := by
  subst eK2p eK2m
  ring

end HeatCurrentThroughATruncatedOscillator
